import Mathlib

/-!
# Two-stream backscattering and the apparent mobility of a short transistor channel

Electrons cross a uniform transistor channel of length l at low bias, between absorbing equilibrium contacts, with Boltzmann statistics in one parabolic subband. Scattering is elastic: 1/a is the probability per unit length that an electron reverses direction, so a is the mean free path. At a given energy, fs and fd are the source and drain occupations, and fp and fm are the occupations of drain-directed and source-directed states at distance x from the source. The profiles are taken as fp = fs − jj·x/a and fm = fp − jj, where jj = (fs − fd)·a/(a + l). In the mobility identity, g stands for q·v_T/(2kT), with q the elementary charge, k Boltzmann's constant, T the temperature and v_T the mean equilibrium velocity of drain-directed electrons along the channel. The quantities x, l, a, fs, fd and g are positive.
-/

open Real

namespace TwoStreamBackscatteringAndTheApparent

/-- The linear profile of the drain-directed occupation satisfies the backscattering balance equation d(fp)/dx = −(fp − fm)/a. -/
theorem drain_directed_profile_satisfies_balance (x l a fs fd jj fp fm : ℝ) (hx : 0 < x) (hl : 0 < l) (ha : 0 < a) (hfs : 0 < fs)
    (hfd : 0 < fd) (ejj : jj = (fs - fd) * a / (a + l)) (efp : fp = fs - jj * x / a)
    (efm : fm = fp - jj) :
    deriv (fun x ↦ fs - (fs - fd) * a / (a + l) * x / a) x = (-(fp - fm)) / a := by
  subst efm efp ejj
  have hder : HasDerivAt (fun x ↦ fs - (fs - fd) * a / (a + l) * x / a) _ x :=
    (((hasDerivAt_id' _).const_mul ((fs - fd) * a / (a + l))).div_const a).const_sub fs
  rw [hder.deriv]
  ring

/-- The linear profile of the source-directed occupation satisfies the backscattering balance equation d(fm)/dx = −(fp − fm)/a. -/
theorem source_directed_profile_satisfies_balance (x l a fs fd jj fp fm : ℝ) (hx : 0 < x) (hl : 0 < l) (ha : 0 < a) (hfs : 0 < fs)
    (hfd : 0 < fd) (ejj : jj = (fs - fd) * a / (a + l)) (efp : fp = fs - jj * x / a)
    (efm : fm = fp - jj) :
    deriv (fun x ↦ fs - (fs - fd) * a / (a + l) * x / a - (fs - fd) * a / (a + l)) x = (-(fp - fm)) / a := by
  subst efm efp ejj
  have hder : HasDerivAt (fun x ↦ fs - (fs - fd) * a / (a + l) * x / a - (fs - fd) * a / (a + l)) _ x :=
    ((((hasDerivAt_id' _).const_mul ((fs - fd) * a / (a + l))).div_const a).const_sub fs).sub_const ((fs - fd) * a / (a + l))
  rw [hder.deriv]
  ring

/-- At the drain end, x = l, the linear profile of the source-directed occupation equals the drain occupation fd. -/
theorem source_directed_profile_matches_drain_occupation (l a fs fd : ℝ) (hl : 0 < l) (ha : 0 < a) (hfs : 0 < fs) (hfd : 0 < fd) :
    fs - (fs - fd) * a / (a + l) * l / a - (fs - fd) * a / (a + l) = fd := by
  field_simp
  ring

/-- The reciprocal of the apparent mobility g·l·a/(l + a) is the sum of the reciprocals of the long-channel mobility g·a and the ballistic mobility g·l. -/
theorem reciprocal_mobilities_add (l a g : ℝ) (hl : 0 < l) (ha : 0 < a) (hg : 0 < g) :
    1 / (g * l * a / (l + a)) = 1 / (g * a) + 1 / (g * l) := by
  field_simp

end TwoStreamBackscatteringAndTheApparent
